import Mathlib

/-!
# Silicon leak from the top of a narrow ion-energy window

SiO₂ on silicon is etched by ions with energies uniformly distributed in a window of width Ws, whose top exceeds the silicon threshold energy Es by the overshoot xs. An ion of energy E removes As(√E − √Es) silicon atoms above threshold and none below; As is a positive constant, and yields add. The leak is the mean silicon yield per ion. For 0 < xs ≤ Ws it is As/Ws times the integral of √E − √Es from Es to Es + xs. For xs ≪ Es it follows approximately the quadratic law Qsym = As·xs²/(4·Ws·√Es) if xs ≤ Ws, and the linear law As(xs − Ws/2)/(2√Es) beyond. We write aa = √(Es + xs), bb = √Es and eta = (E − Es)/Es. When the window's mean energy is fixed at Dc below Es, its width is called Wc.
-/

open Real

namespace SiliconLeakFromTheTopOf

/-- The evaluated leak integral, (2/3)(aa³ − bb³) − bb(aa² − bb²), equals (aa − bb)(2aa² − aa·bb − bb²)/3. -/
theorem leak_integral_common_factor (aa bb : ℝ) (haa : 0 < aa) (hbb : 0 < bb) :
    2 / 3 * (aa ^ 3 - bb ^ 3) - bb * (aa ^ 2 - bb ^ 2) = (aa - bb) * (2 * aa ^ 2 - aa * bb - bb ^ 2) / 3 := by
  ring

/-- The evaluated leak integral, (2/3)(aa³ − bb³) − bb(aa² − bb²), factorises as (aa − bb)²(2aa + bb)/3. -/
theorem leak_integral_factorised (aa bb : ℝ) (haa : 0 < aa) (hbb : 0 < bb) :
    2 / 3 * (aa ^ 3 - bb ^ 3) - bb * (aa ^ 2 - bb ^ 2) = (aa - bb) ^ 2 * (2 * aa + bb) / 3 := by
  ring

/-- Above threshold, δ = √(1 + eta) − 1, the silicon yield in units of As·√Es, satisfies δ = eta/2 − δ²/2. -/
theorem reduced_yield_eq_linear_term_minus_half_square (eta : ℝ) (heta : 0 < eta) :
    √(1 + eta) - 1 = eta / 2 - (√(1 + eta) - 1) ^ 2 / 2 := by
  grind

/-- In terms of the relative overshoot xs/Es, the quadratic law Qsym equals As·(√Es)³·(xs/Es)²/(4·Ws). -/
theorem quadratic_law_in_relative_overshoot (xs Es Ws As Qsym : ℝ) (hxs : 0 < xs) (hEs : 0 < Es) (hWs : 0 < Ws) (hAs : 0 < As)
    (eQsym : Qsym = As * xs ^ 2 / (4 * Ws * √Es)) :
    As * (√Es) ^ 3 * (xs / Es) ^ 2 / (4 * Ws) = Qsym := by
  subst eQsym
  grind

/-- At fixed width, the derivative of the closed-form leak As(aa − bb)²(2aa + bb)/(3·Ws) with respect to the overshoot xs is the silicon yield at the top of the window divided by Ws. -/
theorem closed_form_leak_derivative_eq_top_yield_over_width (xs Es Ws As : ℝ) (hxs : 0 < xs) (hEs : 0 < Es) (hWs : 0 < Ws) (hAs : 0 < As) :
    deriv (fun xs ↦ As * (√(Es + xs) - √Es) ^ 2 * (2 * √(Es + xs) + √Es) / (3 * Ws)) xs = As * (√(Es + xs) - √Es) / Ws := by
  have hder : HasDerivAt (fun xs ↦ As * (√(Es + xs) - √Es) ^ 2 * (2 * √(Es + xs) + √Es) / (3 * Ws)) _ xs :=
    (((((((hasDerivAt_id' _).const_add Es).sqrt (by positivity)).sub_const (√Es)).fun_pow 2).const_mul As).fun_mul (((((hasDerivAt_id' _).const_add Es).sqrt (by positivity)).const_mul 2).add_const (√Es))).div_const (3 * Ws)
  rw [hder.deriv]
  field_simp
  ring

/-- The expression 3(aa + bb)/(2aa + bb) for the logarithmic slope of the leak against the overshoot equals 2 − (r − 1)/(2r + 1), with r = aa/bb. -/
theorem local_exponent_in_terms_of_root_ratio (aa bb : ℝ) (haa : 0 < aa) (hbb : 0 < bb) :
    3 * (aa + bb) / (2 * aa + bb) = 2 - (aa / bb - 1) / (2 * aa / bb + 1) := by
  field_simp
  ring

/-- When the overshoot equals the window width, the quadratic law has the value As·Ws/(4√Es). -/
theorem quadratic_law_value_at_overshoot_eq_width (Es Ws As : ℝ) (hEs : 0 < Es) (hWs : 0 < Ws) (hAs : 0 < As) :
    As * Ws ^ 2 / (4 * Ws * √Es) = As * Ws / (4 * √Es) := by
  field_simp

/-- When the overshoot equals the window width, the linear law has the value As·Ws/(4√Es). -/
theorem linear_law_value_at_overshoot_eq_width (Es Ws As : ℝ) (hEs : 0 < Es) (hWs : 0 < Ws) (hAs : 0 < As) :
    As * (Ws - Ws / 2) / (2 * √Es) = As * Ws / (4 * √Es) := by
  ring

/-- At fixed width, the derivative of the quadratic law with respect to the overshoot, taken at xs = Ws, is As/(2√Es). -/
theorem quadratic_law_slope_at_overshoot_eq_width (Es Ws As : ℝ) (hEs : 0 < Es) (hWs : 0 < Ws) (hAs : 0 < As) :
    deriv (fun xs ↦ As * xs ^ 2 / (4 * Ws * √Es)) Ws = As / (2 * √Es) := by
  have hder : HasDerivAt (fun xs ↦ As * xs ^ 2 / (4 * Ws * √Es)) _ Ws :=
    (((hasDerivAt_id' _).fun_pow 2).const_mul As).div_const (4 * Ws * √Es)
  rw [hder.deriv]
  field_simp
  ring

/-- For a window of width Wc whose mean energy lies Dc below the silicon threshold, the quadratic law with overshoot Wc/2 − Dc equals As(Wc − 2Dc)²/(16·Wc·√Es). -/
theorem quadratic_law_at_fixed_mean_energy (Es As Wc Dc : ℝ) (hEs : 0 < Es) (hAs : 0 < As) (hWc : 0 < Wc) (hDc : 0 < Dc) :
    As * (Wc / 2 - Dc) ^ 2 / (4 * Wc * √Es) = As * (Wc - 2 * Dc) ^ 2 / (16 * Wc * √Es) := by
  ring

end SiliconLeakFromTheTopOf
